import Mathlib

/-!
# Potential and capacitance of a cylindrical pinned photodiode

An n-type pillar of radius R has a grounded p+ sidewall. A depleted shell surrounds a neutral core of radius r. The donors are uniform and fully ionised, the depletion approximation holds, end effects are left out, and no voltage drops inside the p+ layer.

q is the elementary charge, nd the donor density, eps the absolute permittivity of the pillar and x the distance from the axis. The potential in the shell, relative to the sidewall, is q·nd/(4·eps)·(R² − x² − 2r²·log(R/x)), with log the natural logarithm.

u = r²/R² is the neutral fraction of the cross-section. The normalised drop 1 − u + u·log u is the potential difference between core and sidewall, divided by its full-depletion value q·nd·R²/(4·eps). The differential capacitance per unit length is −4π·eps/log u.
-/

open Real

namespace PotentialAndCapacitanceOfACylindrical

/-- The radial derivative of the shell potential is zero at the edge of the neutral core, x = r. -/
theorem potential_gradient_zero_at_core_edge (r R q nd eps : ℝ) (hr : 0 < r) (hR : 0 < R) (hq : 0 < q) (hnd : 0 < nd) (heps : 0 < eps) :
    deriv (fun x ↦ q * nd / (4 * eps) * (R ^ 2 - x ^ 2 - 2 * r ^ 2 * log (R / x))) r = 0 := by
  have hder : HasDerivAt (fun x ↦ q * nd / (4 * eps) * (R ^ 2 - x ^ 2 - 2 * r ^ 2 * log (R / x))) _ r :=
    ((((hasDerivAt_id' _).fun_pow 2).const_sub (R ^ 2)).fun_sub ((((hasDerivAt_const _ R).fun_div (hasDerivAt_id' _) (by positivity)).log (by positivity)).const_mul (2 * r ^ 2))).const_mul (q * nd / (4 * eps))
  rw [hder.deriv]
  field_simp
  ring

/-- The derivative of the normalised drop with respect to the neutral fraction u is log u. -/
theorem deriv_normalised_drop_eq_log_neutral_fraction (u : ℝ) (hu : 0 < u) :
    deriv (fun u ↦ 1 - u + u * log u) u = log u := by
  have hder : HasDerivAt (fun u ↦ 1 - u + u * log u) _ u :=
    ((hasDerivAt_id' _).const_sub 1).fun_add ((hasDerivAt_id' _).fun_mul ((hasDerivAt_id' _).log (by positivity)))
  rw [hder.deriv]
  field_simp
  ring

/-- The u-derivative of the capacitance per unit length, divided by the u-derivative of the normalised drop, equals −4π·eps/(u·(−log u)³). This quotient is the slope of the capacitance per unit length with respect to the normalised drop. -/
theorem capacitance_slope_in_normalised_drop (eps u : ℝ) (heps : 0 < eps) (hu : 0 < u) (hne : deriv (fun u ↦ 1 - u + u * log u) u ≠ 0)
    (hne1 : log u ≠ 0) (hne2 : u * (-log u) ^ 3 ≠ 0) :
    deriv (fun u ↦ (-4) * π * eps / log u) u / deriv (fun u ↦ 1 - u + u * log u) u = (-4) * π * eps / (u * (-log u) ^ 3) := by
  have hder1 : HasDerivAt (fun u ↦ (-4) * π * eps / log u) _ u :=
    (hasDerivAt_const _ ((-4) * π * eps)).fun_div ((hasDerivAt_id' _).log (by positivity)) hne1
  have hder2 : HasDerivAt (fun u ↦ 1 - u + u * log u) _ u :=
    ((hasDerivAt_id' _).const_sub 1).fun_add ((hasDerivAt_id' _).fun_mul ((hasDerivAt_id' _).log (by positivity)))
  rw [hder1.deriv, hder2.deriv]
  grind

end PotentialAndCapacitanceOfACylindrical
